import Mathlib

/-!
# EWMA control of a wandering overlay offset: recursion, variance and gain tolerance

A scanner's overlay offset in lot t is y(t) = bs·u(t)+D(t), with correction u, disturbance D and process gain bs. A controller with model gain bms and weight Ls updates the exponentially weighted moving average a(t) = Ls·(y(t)−bms·u(t))+(1−Ls)·a(t−1) and sets u(t+1) = −a(t)/bms. Here ap = a(t−1), D1 = D(t), D2 = D(t+1), and ks = Ls·bs/bms is the loop gain.

The disturbance, a random-walk level plus white scatter uncorrelated with it, obeys D(t)−D(t−1) = e(t)−qs·e(t−1), where e is white with variance s². The level increments have variance (1−qs)²·s², and the scatter has variance qs·s².

For a stable loop (0<ks<2), the stationary offset variance V = s²·[1+(1−ks−qs)²/(1−(1−ks)²)] and the lag-one covariance (1−ks)·V−qs·s² are taken as given. The symbol es is the allowed fractional excess of V over its minimum s², reached at ks = 1−qs.
-/

open Real

namespace EwmaControlOfAWanderingOverlay

/-- After one controller update, the next lot's offset equals (1 − Ls·bs/bms) times the current offset D1 − bs·ap/bms, plus the change D2 − D1 of the disturbance. -/
theorem closed_loop_offset_recursion (Ls bs bms ap D1 D2 : ℝ) (hLs : 0 < Ls) (hbs : 0 < bs) (hbms : 0 < bms) :
    (-bs) * (Ls * (D1 - bs * ap / bms + ap) + (1 - Ls) * ap) / bms + D2 = (1 - Ls * bs / bms) * (D1 - bs * ap / bms) + D2 - D1 := by
  ring

/-- The expression for the fractional excess variance V/s² − 1 equals the squared deviation of the loop gain ks from 1 − qs, divided by ks·(2 − ks). -/
theorem excess_variance_in_terms_of_gain_deviation (ks qs : ℝ) (hks : 0 < ks) (hqs : 0 < qs) (hne : 1 - (1 - ks) ^ 2 ≠ 0)
    (hne1 : ks * (2 - ks) ≠ 0) :
    (1 - ks - qs) ^ 2 / (1 - (1 - ks) ^ 2) = (ks - (1 - qs)) ^ 2 / (ks * (2 - ks)) := by
  ring

/-- The expression for V/s² is the sum of a part from the wandering level, (1 − qs)²/(ks·(2 − ks)), and a part from the scatter, 2·qs/(2 − ks). -/
theorem variance_splits_into_wander_and_scatter (ks qs : ℝ) (hks : 0 < ks) (hqs : 0 < qs) (hne : 1 - (1 - ks) ^ 2 ≠ 0)
    (hne1 : ks * (2 - ks) ≠ 0) (hne2 : 2 - ks ≠ 0) :
    1 + (1 - ks - qs) ^ 2 / (1 - (1 - ks) ^ 2) = (1 - qs) ^ 2 / (ks * (2 - ks)) + 2 * qs / (2 - ks) := by
  field_simp
  ring

/-- The lag-one covariance of the offset in units of s², (1 − ks)·V/s² − qs, factors as (1 − ks − qs)·(1 − (1 − ks)·qs)/(1 − (1 − ks)²). -/
theorem lag_one_covariance_factorization (ks qs : ℝ) (hks : 0 < ks) (hqs : 0 < qs) (hne : 1 - (1 - ks) ^ 2 ≠ 0) :
    (1 - ks) * (1 + (1 - ks - qs) ^ 2 / (1 - (1 - ks) ^ 2)) - qs = (1 - ks - qs) * (1 - (1 - ks) * qs) / (1 - (1 - ks) ^ 2) := by
  field_simp
  ring

/-- One quarter of the discriminant of (1 + es)·ks² − 2·(1 − qs + es)·ks + (1 − qs)², the quadratic in ks whose roots are the loop gains with V = (1 + es)·s², equals es·(es + 1 − qs²). -/
theorem gain_tolerance_quadratic_discriminant (es qs : ℝ) (hes : 0 < es) (hqs : 0 < qs) :
    (1 - qs + es) ^ 2 - (1 + es) * (1 - qs) ^ 2 = es * (es + 1 - qs ^ 2) := by
  ring

/-- The midpoint (1 − qs + es)/(1 + es) of the interval of allowed loop gains exceeds the optimal gain 1 − qs by es·qs/(1 + es). -/
theorem gain_tolerance_midpoint_shift (es qs : ℝ) (hes : 0 < es) (hqs : 0 < qs) :
    (1 - qs + es) / (1 + es) - (1 - qs) = es * qs / (1 + es) := by
  field_simp
  ring

end EwmaControlOfAWanderingOverlay
